import Mathlib

/-!
# Noise-equivalent power of a thermopile

A thermopile, with its couples in series, senses radiation heating its absorber. Response is linear, readout open-circuit, noise that of equilibrium. NEP² is the voltage noise density sv1 over the squared responsivity resp2. k is Boltzmann's constant, Ts the surroundings' temperature, Gs the thermal conductance from absorber to surroundings, Cs the absorber's heat capacity, Rs or Rg the total resistance, Sn the total Seebeck coefficient, et the absorbed fraction of incident power, w the angular frequency, zts the device figure Sn²·Ts/(Rs·Gs). Each of n couples has Seebeck coefficient s1 and two legs of length L1. The leg materials have resistivities r1, r2, thermal conductivities k1, k2 and total cross sections a1, a2. All legs together conduct Gg, other heat paths g0. x is Gg/g0; z is the couple figure, s1²·Ts over one couple's resistance times its leg conductance, but in the last theorem the device figure.
-/

open Real

namespace NoiseEquivalentPowerOfAThermopile

/-- With the densities of heat-fluctuation noise and Johnson noise added, NEP² at angular frequency w is 4·k·Ts²·Gs/et² times 1 + (1 + (w·Cs/Gs)²)/zts. -/
theorem nep_sq_from_heat_and_johnson_noise (k Ts Gs Cs Rs Sn w et resp2 sv1 zts : ℝ) (hk : 0 < k) (hTs : 0 < Ts) (hGs : 0 < Gs)
    (hCs : 0 < Cs) (hRs : 0 < Rs) (hSn : 0 < Sn) (hw : 0 < w) (het : 0 < et)
    (eresp2 : resp2 = (et * Sn) ^ 2 / (Gs ^ 2 + w ^ 2 * Cs ^ 2))
    (esv1 : sv1 = 4 * k * Ts ^ 2 * Gs * Sn ^ 2 / (Gs ^ 2 + w ^ 2 * Cs ^ 2) + 4 * k * Ts * Rs)
    (ezts : zts = Sn ^ 2 * Ts / (Rs * Gs)) :
    sv1 / resp2 = 4 * k * Ts ^ 2 * Gs / et ^ 2 * (1 + (1 + (w * Cs / Gs) ^ 2) / zts) := by
  subst ezts esv1 eresp2
  field_simp

/-- The low-frequency voltage noise density 4·k·Ts·Rs·(1 + zts), divided by the squared responsivity (et·Sn/Gs)², equals 4·k·Ts²·Gs/et² times 1 + 1/zts. -/
theorem low_frequency_nep_sq_from_terminal_noise (k Ts Gs Rs Sn et zts : ℝ) (hk : 0 < k) (hTs : 0 < Ts) (hGs : 0 < Gs) (hRs : 0 < Rs)
    (hSn : 0 < Sn) (het : 0 < et) (ezts : zts = Sn ^ 2 * Ts / (Rs * Gs)) :
    4 * k * Ts * Rs * (1 + zts) * Gs ^ 2 / (et * Sn) ^ 2 = 4 * k * Ts ^ 2 * Gs / et ^ 2 * (1 + 1 / zts) := by
  subst ezts
  field_simp
  ring

/-- When total leg cross sections a1 and a2 are divided equally among n couples, the device figure is the couple figure times the legs' share of the total thermal conductance. -/
theorem device_figure_eq_couple_figure_mul_leg_share (Ts n s1 r1 r2 k1 k2 a1 a2 L1 g0 Gg Rg : ℝ) (hTs : 0 < Ts) (hn : 0 < n) (hs1 : 0 < s1)
    (hr1 : 0 < r1) (hr2 : 0 < r2) (hk1 : 0 < k1) (hk2 : 0 < k2) (ha1 : 0 < a1) (ha2 : 0 < a2)
    (hL1 : 0 < L1) (hg0 : 0 < g0) (eGg : Gg = n * (k1 * a1 / n + k2 * a2 / n) / L1)
    (eRg : Rg = n * (r1 * L1 / (a1 / n) + r2 * L1 / (a2 / n))) :
    (n * s1) ^ 2 * Ts / (Rg * (Gg + g0)) = s1 ^ 2 * Ts / ((r1 / a1 + r2 / a2) * (k1 * a1 + k2 * a2)) * Gg / (Gg + g0) := by
  subst eRg eGg
  field_simp

/-- The derivative with respect to x of the low-frequency NEP², in units of 4·k·Ts²·g0/et², is 1 + (1 − 1/x²)/z. -/
theorem deriv_scaled_nep_sq_wrt_leg_conductance_ratio (x z : ℝ) (hx : 0 < x) (hz : 0 < z) :
    deriv (fun x ↦ 1 + x + (1 + x) ^ 2 / (x * z)) x = 1 + (1 - 1 / x ^ 2) / z := by
  have hder : HasDerivAt (fun x ↦ 1 + x + (1 + x) ^ 2 / (x * z)) _ x :=
    ((hasDerivAt_id' _).const_add 1).fun_add ((((hasDerivAt_id' _).const_add 1).fun_pow 2).fun_div ((hasDerivAt_id' _).mul_const z) (by positivity))
  rw [hder.deriv]
  field_simp
  ring

/-- At x = 1/√(1 + z), the low-frequency NEP² in units of 4·k·Ts²·g0/et² is (√(1 + z) + 1)/(√(1 + z) − 1). -/
theorem scaled_nep_sq_at_stationary_ratio (z : ℝ) (hz : 0 < z) (hne : √(1 + z) - 1 ≠ 0) :
    1 + 1 / √(1 + z) + (1 + 1 / √(1 + z)) ^ 2 / (1 / √(1 + z) * z) = (√(1 + z) + 1) / (√(1 + z) - 1) := by
  grind

/-- When (w·Cs/Gs)² equals 1 + z, with z the device figure, the frequency-dependent factor in NEP² is twice its zero-frequency value. -/
theorem nep_sq_factor_doubles_at_corner_frequency (z : ℝ) (hz : 0 < z) :
    1 + (1 + (1 + z)) / z = 2 * (1 + 1 / z) := by
  field_simp
  ring

end NoiseEquivalentPowerOfAThermopile
